import Mathlib

/-!
# SF₆ penetration through a hot zone with unmixed temperature

SF₆ passes through a hot zone in gas parcels that exchange neither heat nor SF₆. Each parcel keeps its own temperature T, and all spend the same time in the zone. SF₆ is consumed in an irreversible first-order reaction with an Arrhenius rate constant. The penetration is the fraction of SF₆ that leaves unconverted. Weighted by the SF₆ carried in, the parcel temperatures are Gaussian with mean T0 and a small standard deviation s_T.

Th is the activation energy divided by the gas constant, and gm = Th/T0. D is the rate constant at T times the residence time, and Da is its value at T0. The variable q is the square of Th·s_T/T0².
-/

open Real

namespace SfPenetrationThroughAHotZone

/-- The derivative of the Arrhenius rate constant times the residence time with respect to the parcel temperature T is D·Th/T². -/
theorem deriv_arrhenius_rate_time_product (T T0 Th Da D : ℝ) (hT : 0 < T) (hT0 : 0 < T0) (hTh : 0 < Th) (hDa : 0 < Da)
    (eD : D = Da * exp (Th / T0 - Th / T)) :
    deriv (fun T ↦ Da * exp (Th / T0 - Th / T)) T = D * Th / T ^ 2 := by
  subst eD
  have hder : HasDerivAt (fun T ↦ Da * exp (Th / T0 - Th / T)) _ T :=
    (((hasDerivAt_const _ Th).fun_div (hasDerivAt_id' _) (by positivity)).const_sub (Th / T0)).exp.const_mul Da
  rw [hder.deriv]
  ring

/-- The penetration is written as exp(−mean of D)·(1 + half the variance of D), with mean Da·(1 + (1 − 2/gm)·q/2) and variance Da²·q. Its derivative with respect to q at q = 0 is exp(−Da)·(Da² − Da·(1 − 2/gm))/2. -/
theorem deriv_penetration_from_mean_and_variance_at_zero_spread (Da gm : ℝ) (hDa : 0 < Da) (hgm : 0 < gm) :
    deriv (fun q ↦ exp ((-Da) * (1 + (1 - 2 / gm) * q / 2)) * (1 + Da ^ 2 * q / 2)) 0 = exp (-Da) * (Da ^ 2 - Da * (1 - 2 / gm)) / 2 := by
  have hder : HasDerivAt (fun q ↦ exp ((-Da) * (1 + (1 - 2 / gm) * q / 2)) * (1 + Da ^ 2 * q / 2)) _ 0 :=
    (((((hasDerivAt_id' _).const_mul (1 - 2 / gm)).div_const 2).const_add 1).const_mul (-Da)).exp.fun_mul ((((hasDerivAt_id' _).const_mul (Da ^ 2)).div_const 2).const_add 1)
  rw [hder.deriv]
  ring

end SfPenetrationThroughAHotZone
